import Mathlib

/-!
# Nucleation barriers of spheres and lenses on a flat Zr/Si contact

A silicide nucleus of volume V forms on a flat Zr/Si contact, creating interface area A and removing contact area A₀. Interfaces are sharp and isotropic, energy coefficients are size-independent, and elastic energy is absent. At fixed shape its Gibbs energy is −gg·V+et·sg·V^(2/3).

Here gg is the Gibbs energy released per product volume, et=A/V^(2/3) the shape factor, and sg=ga−gz·A₀/A the net interface energy. The interface energy is ga between nucleus and either parent, and gz for the unreacted contact.

The nucleus is a sphere of radius Rr, or a symmetric lens of two spherical caps with curvature radius Rr meeting the contact plane at an angle with cosine cc.

Taken as given: the barrier is gg·V*/2 at the critical volume V*=(2·et·sg/(3·gg))³, and for 0<gz<2·ga the lens with the lowest barrier has cc=gz/(2·ga).
-/

open Real

namespace NucleationBarriersOfSpheresAndLenses

/-- The nucleation barrier gg·V*/2, with critical volume V* = (2·et·sg/(3·gg))³, equals 4·et³·sg³/(27·gg²). -/
theorem barrier_from_critical_volume (gg sg et : ℝ) (hgg : 0 < gg) (hsg : 0 < sg) (het : 0 < et) :
    gg * (2 * et * sg / (3 * gg)) ^ 3 / 2 = 4 * et ^ 3 * sg ^ 3 / (27 * gg ^ 2) := by
  field_simp
  ring

/-- For a sphere of any radius, the cubed shape factor A³/V² equals 36π. -/
theorem sphere_shape_factor_cubed (Rr : ℝ) (hRr : 0 < Rr) :
    (4 * π * Rr ^ 2) ^ 3 / (4 * π * Rr ^ 3 / 3) ^ 2 = 36 * π := by
  field_simp
  ring

/-- For a lens with area A = 4π·Rr²·(1 − cc) and volume V = 2π·Rr³·(1 − cc)²·(2 + cc)/3, the cubed shape factor A³/V² equals 144π/((1 − cc)(2 + cc)²), independent of Rr. -/
theorem lens_shape_factor_cubed (Rr cc : ℝ) (hRr : 0 < Rr) (hcc : 0 < cc)
    (hne : (2 * π * Rr ^ 3 * (1 - cc) ^ 2 * (2 + cc) / 3) ^ 2 ≠ 0)
    (hne1 : (1 - cc) * (2 + cc) ^ 2 ≠ 0) :
    (4 * π * Rr ^ 2 * (1 - cc)) ^ 3 / (2 * π * Rr ^ 3 * (1 - cc) ^ 2 * (2 + cc) / 3) ^ 2 = 144 * π / ((1 - cc) * (2 + cc) ^ 2) := by
  field_simp
  ring

/-- For a lens that creates the area A = 4π·Rr²·(1 − cc) and removes the contact area A₀ = π·Rr²·(1 − cc²), the net interface energy ga − gz·A₀/A equals ga − gz·(1 + cc)/4. -/
theorem lens_net_interface_energy (Rr ga gz cc : ℝ) (hRr : 0 < Rr) (hga : 0 < ga) (hgz : 0 < gz) (hcc : 0 < cc)
    (hne : 4 * π * Rr ^ 2 * (1 - cc) ≠ 0) :
    ga - gz * π * Rr ^ 2 * (1 - cc ^ 2) / (4 * π * Rr ^ 2 * (1 - cc)) = ga - gz * (1 + cc) / 4 := by
  grind

/-- With sg = ga − gz·(1 + cc)/4, the expression 3·cc/((1 − cc)(2 + cc)) − 3·gz/(4·sg), taken as given for the derivative of ln((et·sg)³) of a lens with respect to cc, equals the single fraction 3·(2·ga·cc − gz)/(2·sg·(1 − cc)(2 + cc)). -/
theorem lens_log_derivative_terms_combined (ga gz cc : ℝ) (hga : 0 < ga) (hgz : 0 < gz) (hcc : 0 < cc)
    (hne : (1 - cc) * (2 + cc) ≠ 0) (hne1 : 4 * (ga - gz * (1 + cc) / 4) ≠ 0)
    (hne2 : 2 * (ga - gz * (1 + cc) / 4) * (1 - cc) * (2 + cc) ≠ 0) :
    3 * cc / ((1 - cc) * (2 + cc)) - 3 * gz / (4 * (ga - gz * (1 + cc) / 4)) = 3 * (2 * ga * cc - gz) / (2 * (ga - gz * (1 + cc) / 4) * (1 - cc) * (2 + cc)) := by
  grind

/-- With the shape factor and net interface energy of a lens, and with the best-angle condition gz = 2·ga·cc inserted, the barrier 4·et³·sg³/(27·gg²) equals 8π·ga³·(1 − cc)²·(2 + cc)/(3·gg²). -/
theorem best_lens_barrier_in_terms_of_contact_angle (gg ga cc : ℝ) (hgg : 0 < gg) (hga : 0 < ga) (hcc : 0 < cc)
    (hne : 27 * gg ^ 2 * (1 - cc) * (2 + cc) ^ 2 ≠ 0) :
    4 * 144 * π * (ga - 2 * ga * cc * (1 + cc) / 4) ^ 3 / (27 * gg ^ 2 * (1 - cc) * (2 + cc) ^ 2) = 8 * π * ga ^ 3 * (1 - cc) ^ 2 * (2 + cc) / (3 * gg ^ 2) := by
  grind

/-- At cc = gz/(2·ga), the best-lens barrier expression 8π·ga³·(1 − cc)²·(2 + cc)/(3·gg²) equals π·(2·ga − gz)²·(4·ga + gz)/(3·gg²). -/
theorem best_lens_barrier_in_terms_of_interface_energies (gg ga gz : ℝ) (hgg : 0 < gg) (hga : 0 < ga) (hgz : 0 < gz) :
    8 * π * ga ^ 3 * (1 - gz / (2 * ga)) ^ 2 * (2 + gz / (2 * ga)) / (3 * gg ^ 2) = π * (2 * ga - gz) ^ 2 * (4 * ga + gz) / (3 * gg ^ 2) := by
  field_simp
  ring

/-- The factor (2·ga − gz)²·(4·ga + gz) of the best-lens barrier has the derivative 24·ga·(2·ga − gz) with respect to the interface energy ga, at fixed gz. -/
theorem deriv_of_best_lens_barrier_factor (ga gz : ℝ) (hga : 0 < ga) (hgz : 0 < gz) :
    deriv (fun ga ↦ (2 * ga - gz) ^ 2 * (4 * ga + gz)) ga = 24 * ga * (2 * ga - gz) := by
  have hder : HasDerivAt (fun ga ↦ (2 * ga - gz) ^ 2 * (4 * ga + gz)) _ ga :=
    ((((hasDerivAt_id' _).const_mul 2).sub_const gz).fun_pow 2).fun_mul (((hasDerivAt_id' _).const_mul 4).add_const gz)
  rw [hder.deriv]
  ring

end NucleationBarriersOfSpheresAndLenses
